import Mathlib

/-!
# Image charges and plate field for a conducting sphere touching a plane

A conducting sphere of radius R touches a conducting plane, both at potential zero, in a distant uniform field E normal to the plane and pointing away from it. Lengths are in units of R, fields in E, charges in 4πε₀R²E and dipoles in 4πε₀R³E.

The field is built from images numbered by n. The n-th images lie inside the sphere at height 1/n above the plane: a charge 1/n² and a dipole 1/n³ pointing away from the plane. Their mirror images behind the plane are a charge −1/n² and an equal dipole of the same direction. Each mirror image has in turn an image in the sphere, by the image rule for a grounded sphere.

The symbol x is n times the distance along the plane from the contact point. The n-th images and their mirror images together add 2(1 − 2x²)/(1 + x²)^(5/2) to the normal field on the plane.
-/

open Real

namespace ImageChargesAndPlateFieldFor

/-- The sphere's image of the n-th mirror charge, n⁻² · n/(n + 1), and the charge −n⁻³ · (n/(n + 1))² that comes with its image of the n-th mirror dipole add up to 1/(n + 1)². -/
theorem next_image_charge_eq_inv_sq (n : ℝ) (hn : 0 < n) :
    1 / n ^ 2 * n / (n + 1) - 1 / n ^ 3 * (n / (n + 1)) ^ 2 = 1 / (n + 1) ^ 2 := by
  field_simp
  ring

/-- For x > 0, half the normal field that the n-th images and their mirror images add on the plane, (1 − 2x²)/(1 + x²)^(5/2), is the derivative of x/(1 + x²)^(3/2) with respect to x. -/
theorem half_image_plate_field_eq_deriv (x : ℝ) (hx : 0 < x) :
    deriv (fun x ↦ x / (√(1 + x ^ 2)) ^ 3) x = (1 - 2 * x ^ 2) / (√(1 + x ^ 2)) ^ 5 := by
  have hder : HasDerivAt (fun x ↦ x / (√(1 + x ^ 2)) ^ 3) _ x :=
    (hasDerivAt_id' _).fun_div (((((hasDerivAt_id' _).fun_pow 2).const_add 1).sqrt (by positivity)).fun_pow 3) (by positivity)
  rw [hder.deriv]
  grind

end ImageChargesAndPlateFieldFor
